import Mathlib

/-!
# Steady state and oscillation threshold of the Brusselator

In a stirred flow cell, four irreversible mass-action steps with rate constants k1 to k4 run in order: A → X, B + X → Y + D, 2 X + Y → 3 X, X → E. The feed concentrations a of A and b of B are constant, and X and Y are not washed out. All rate constants and feed concentrations are positive.

With time in units of 1/k4 and the concentrations x of X and y of Y in units of √(k4/k3), the rate equations are x' = Aa − (Bb + 1) x + x² y and y' = Bb x − x² y. Here Aa = (k1 a/k4) √(k3/k4) and Bb = k2 b/k4.

Linearised about the steady state, the system has complex eigenvalues for (Aa − 1)² < Bb < (Aa + 1)², and stability is lost as Bb rises through 1 + Aa².
-/

open Real

namespace SteadyStateAndOscillationThresholdOf

/-- At x = Aa and y = Bb/Aa, the scaled net rate of change of intermediate X is zero. -/
theorem x_rate_zero_at_steady_state (Aa Bb : ℝ) (hAa : 0 < Aa) (hBb : 0 < Bb) :
    Aa - (Bb + 1) * Aa + Aa ^ 2 * (Bb / Aa) = 0 := by
  field_simp
  ring

/-- At x = Aa and y = Bb/Aa, the scaled net rate of change of intermediate Y is zero. -/
theorem y_rate_zero_at_steady_state (Aa Bb : ℝ) (hAa : 0 < Aa) (hBb : 0 < Bb) :
    Bb * Aa - Aa ^ 2 * (Bb / Aa) = 0 := by
  field_simp
  ring

/-- The midpoint between the limits (Aa − 1)² and (Aa + 1)² of the complex-eigenvalue range equals the stability threshold 1 + Aa². -/
theorem midpoint_of_focus_limits_eq_threshold (Aa : ℝ) (hAa : 0 < Aa) :
    ((Aa - 1) ^ 2 + (Aa + 1) ^ 2) / 2 = 1 + Aa ^ 2 := by
  ring

end SteadyStateAndOscillationThresholdOf
